import Mathlib

/-!
# Capillary load and bending of drying mandrels on an elastic support

Long parallel lines (mandrels) of width w, height H and spacing s dry after a rinse with a completely wetting liquid of surface tension gam. Their tips deflect alternately by +d and −d. A gap of top opening g lies 2·gam/g below ambient pressure, so each line feels a uniform net pressure q.

Each line is a slender Euler–Bernoulli cantilever with small slopes, plane-strain modulus Epl and bending stiffness D = Epl·w³/12. Per unit length, its foot transmits the moment M = q·H²/2 through the normal stress 12·M·x/w³, with x measured from the foot's centre. The support is an elastic half-space of plane-strain modulus Es. The foot rotation φ = cf·M/(Es·w²), where cf is a dimensionless coefficient depending on the line fraction w/(w + s), and the tip deflection q·H⁴/(8·D) + φ·H are taken as given.
-/

open Real

namespace CapillaryLoadAndBendingOfDrying

/-- The suction 2·gam/(s − 2d) in the narrowed gap minus the suction 2·gam/(s + 2d) in the widened gap equals 8·gam·d/(s² − 4d²), provided the denominators are nonzero. -/
theorem net_capillary_pressure_on_deflected_line (s gam d : ℝ) (hs : 0 < s) (hgam : 0 < gam) (hd : 0 < d) (hne : s - 2 * d ≠ 0)
    (hne1 : s ^ 2 - 4 * d ^ 2 ≠ 0) :
    2 * gam / (s - 2 * d) - 2 * gam / (s + 2 * d) = 8 * gam * d / (s ^ 2 - 4 * d ^ 2) := by
  grind

/-- For the moment M = q·H²/2, the normal stress 12·M·x/w³ at the edge of the foot, x = w/2, equals 3·q·H²/w². -/
theorem normal_stress_at_foot_edge (H q w : ℝ) (hH : 0 < H) (hq : 0 < q) (hw : 0 < w) :
    12 * (q * H ^ 2 / 2) * (w / 2) / w ^ 3 = 3 * q * H ^ 2 / w ^ 2 := by
  field_simp
  ring

/-- The bending deflection q·H⁴/(8·D) and the deflection φ·H due to foot rotation add up to q times the rigid-support compliance 3·H⁴/(2·Epl·w³) times the factor 1 + ℓ/H, where ℓ = cf·Epl·w/(3·Es). -/
theorem tip_deflection_with_foot_rotation_factored (H q w Epl Es cf : ℝ) (hH : 0 < H) (hq : 0 < q) (hw : 0 < w) (hEpl : 0 < Epl)
    (hEs : 0 < Es) (hcf : 0 < cf) :
    q * H ^ 4 / (8 * Epl * w ^ 3 / 12) + H * cf * (q * H ^ 2 / 2) / (Es * w ^ 2) = q * 3 * H ^ 4 / (2 * Epl * w ^ 3) * (1 + cf * Epl * w / (3 * Es * H)) := by
  field_simp
  ring

end CapillaryLoadAndBendingOfDrying
